import Mathlib

/-!
# An energy-targeting functional of mean energy and variance

H is a Hermitian operator on a finite-dimensional space. The target energy w is not a level of H, and at least one level lies above it. For a nonzero trial vector, the functional Ω = ⟨w − H⟩/⟨(w − H)²⟩ has its minimum at the eigenvectors of the first level above w. In terms of the mean energy en = ⟨H⟩ and the variance v = ⟨(H − en)²⟩, it reads

Ω = (w − en)/((w − en)² + v).

This form is taken as given; the theorems are algebra and calculus steps for it, in real variables. The symbol sg is the standard deviation of the energy, so v = sg², and x = en − w is the mean energy minus the target, so Ω = −x/(x² + v). For Ω ≠ 0, an energy λ is defined by Ω = 1/(w − λ).
-/

open Real

namespace AnEnergyTargetingFunctionalOfMean

/-- For positive variance and a mean energy different from the target, the energy λ = w − 1/Ω equals en + v/(en − w). -/
theorem energy_from_functional_eq_mean_plus_variance_term (w en v : ℝ) (hv : 0 < v) (hne : w - en ≠ 0) (hne1 : en - w ≠ 0) :
    w - ((w - en) ^ 2 + v) / (w - en) = en + v / (en - w) := by
  field_simp
  ring

/-- For a mean energy above the target (x > 0) and a positive standard deviation, Ω + 1/(2 sg) equals (x − sg)²/(2 sg (x² + sg²)). -/
theorem functional_plus_half_inverse_std_dev_eq_square_ratio (x sg : ℝ) (hx : 0 < x) (hsg : 0 < sg) :
    (-x) / (x ^ 2 + sg ^ 2) + 1 / (2 * sg) = (x - sg) ^ 2 / (2 * sg * (x ^ 2 + sg ^ 2)) := by
  field_simp
  ring

/-- For a positive standard deviation and the target w = en − sg, the functional Ω takes the value −1/(2 sg). -/
theorem functional_at_target_one_std_dev_below_mean (en sg : ℝ) (hsg : 0 < sg) (hne : (en - sg - en) ^ 2 + sg ^ 2 ≠ 0) :
    (en - sg - en) / ((en - sg - en) ^ 2 + sg ^ 2) = (-1) / (2 * sg) := by
  field_simp
  ring

/-- At fixed target and fixed positive variance, the derivative of Ω with respect to the mean energy, taken at en = w + x with x > 0, is (x² − v)/(x² + v)². -/
theorem derivative_of_functional_in_mean_energy (w x v : ℝ) (hx : 0 < x) (hv : 0 < v) (hne : (w - (w + x)) ^ 2 + v ≠ 0) :
    deriv (fun en ↦ (w - en) / ((w - en) ^ 2 + v)) (w + x) = (x ^ 2 - v) / (x ^ 2 + v) ^ 2 := by
  have hder : HasDerivAt (fun en ↦ (w - en) / ((w - en) ^ 2 + v)) _ (w + x) :=
    ((hasDerivAt_id' _).const_sub w).fun_div ((((hasDerivAt_id' _).const_sub w).fun_pow 2).add_const v) (by positivity)
  rw [hder.deriv]
  ring

/-- At fixed target and fixed mean energy w + x with x > 0, the derivative of Ω with respect to the variance, taken at v > 0, is x/(x² + v)². -/
theorem derivative_of_functional_in_variance (w x v : ℝ) (hx : 0 < x) (hv : 0 < v) (hne : (w - (w + x)) ^ 2 + v ≠ 0) :
    deriv (fun v ↦ (w - (w + x)) / ((w - (w + x)) ^ 2 + v)) v = x / (x ^ 2 + v) ^ 2 := by
  have hder : HasDerivAt (fun v ↦ (w - (w + x)) / ((w - (w + x)) ^ 2 + v)) _ v :=
    (hasDerivAt_const _ (w - (w + x))).fun_div ((hasDerivAt_id' _).const_add ((w - (w + x)) ^ 2)) hne
  rw [hder.deriv]
  ring

/-- With the mean energy held at a fixed distance sg > 0 above the target, the derivative of Ω with respect to the variance, taken at v = sg², is 1/(4 sg³). -/
theorem derivative_in_variance_at_target_one_std_dev_below_mean (sg : ℝ) (hsg : 0 < sg) :
    deriv (fun v ↦ (-sg) / (sg ^ 2 + v)) (sg ^ 2) = 1 / (4 * sg ^ 3) := by
  have hder : HasDerivAt (fun v ↦ (-sg) / (sg ^ 2 + v)) _ (sg ^ 2) :=
    (hasDerivAt_const _ (-sg)).fun_div ((hasDerivAt_id' _).const_add (sg ^ 2)) (by positivity)
  rw [hder.deriv]
  field_simp
  ring

end AnEnergyTargetingFunctionalOfMean
